import Mathlib

/-!
# Exponent relations in the vortex-glass scaling of current-voltage curves

The vortices of a disordered type-II superconductor in dd spatial dimensions are assumed to freeze into a glass at a continuous transition at temperature Tg. A single correlation length diverges as ξ ∝ |T − Tg|^(−nus), and the relaxation time grows as ξ^zs, where zs is the dynamic exponent. Three combinations are defined: ps = (zs + 1)/(dd − 1), qs = nus·(dd − 1) and ss = nus·(zs + 2 − dd). Under the scaling hypothesis, including hyperscaling, the electric field E and current density J obey E ∝ J^ps at Tg. In the ohmic vortex liquid just above Tg, the current density at which Ohm's law ends scales as (T − Tg)^qs and the linear resistivity as (T − Tg)^ss. The theorems are algebraic consequences of the three definitions, for positive real nus, zs and dd with dd ≠ 1.
-/

open Real

namespace ExponentRelationsInTheVortexGlass

/-- The product of the critical-isotherm exponent ps and the crossover-current exponent qs equals nus·(zs + 1). -/
theorem isotherm_exponent_mul_crossover_exponent (nus dd zs ps qs : ℝ) (hnus : 0 < nus) (hdd : 0 < dd) (hzs : 0 < zs) (hne : dd - 1 ≠ 0)
    (eps : ps = (zs + 1) / (dd - 1)) (eqs : qs = nus * (dd - 1)) :
    ps * qs = nus * (zs + 1) := by
  subst eqs eps
  field_simp

/-- The dynamic exponent follows from the critical-isotherm exponent and the dimension as zs = (dd − 1)·ps − 1. -/
theorem dynamic_exponent_from_isotherm_exponent (dd zs ps : ℝ) (hdd : 0 < dd) (hzs : 0 < zs) (hne : dd - 1 ≠ 0)
    (eps : ps = (zs + 1) / (dd - 1)) :
    (dd - 1) * ps - 1 = zs := by
  subst eps
  field_simp
  ring

/-- For ps ≠ 1, the correlation-length exponent follows from the linear-resistivity exponent, the critical-isotherm exponent and the dimension as nus = ss/((dd − 1)·(ps − 1)). -/
theorem correlation_length_exponent_from_resistivity_and_isotherm_exponents (nus dd zs ps ss : ℝ) (hnus : 0 < nus) (hdd : 0 < dd) (hzs : 0 < zs) (hne : dd - 1 ≠ 0)
    (hne1 : (dd - 1) * (ps - 1) ≠ 0) (eps : ps = (zs + 1) / (dd - 1))
    (ess : ss = nus * (zs + 2 - dd)) :
    ss / ((dd - 1) * (ps - 1)) = nus := by
  subst ess eps
  grind

/-- For ps ≠ 1, the crossover-current exponent is fixed by the linear-resistivity exponent and the critical-isotherm exponent alone: qs = ss/(ps − 1). -/
theorem crossover_exponent_from_resistivity_and_isotherm_exponents (nus dd zs ps qs ss : ℝ) (hnus : 0 < nus) (hdd : 0 < dd) (hzs : 0 < zs)
    (hne : dd - 1 ≠ 0) (hne1 : ps - 1 ≠ 0) (eps : ps = (zs + 1) / (dd - 1))
    (eqs : qs = nus * (dd - 1)) (ess : ss = nus * (zs + 2 - dd)) :
    ss / (ps - 1) = qs := by
  subst ess eqs eps
  grind

end ExponentRelationsInTheVortexGlass
